import Mathlib

/-!
# Truncated dielectric preconditioner for a jellium line: an inverted mode and the cost of an inversion step

A metal line is modelled as jellium in a periodic cell of length L. With Thomas–Fermi screening of wavevector k_TF, the dielectric matrix ε is diagonal in plane waves, with eigenvalue 1 + k_TF²/G² at wavevector G ≠ 0. The longest-wavelength modes along the line, G = ±g with g = 2π/L, have eigenvalue 1 + q, where q = k_TF²/g². A preconditioner P inverts ε below a cutoff wavevector and is the identity above it. On the modes G = ±g, taken below the cutoff, P adds the correction −q/(1 + q) to the identity.

The symbol b is the rank of P − 1, the size of the block to be inverted, treated as a positive real number. For a dense block with nonzero pivots, one Gauss–Jordan step is taken to use 1 + 2(b − 1) + (b − 1)² multiplications or divisions.
-/

open Real

namespace TruncatedDielectricPreconditionerForAJellium

/-- For q > 0, the preconditioner's eigenvalue 1 − q/(1 + q) on the modes G = ±g, multiplied by their dielectric eigenvalue 1 + q, equals 1. -/
theorem preconditioned_eigenvalue_of_inverted_mode_eq_one (q : ℝ) (hq : 0 < q) :
    (1 - q / (1 + q)) * (1 + q) = 1 := by
  field_simp
  ring

/-- For block size b > 0, the operation count 1 + 2(b − 1) + (b − 1)² of one Gauss–Jordan step equals b². -/
theorem gauss_jordan_step_count_eq_size_squared (b : ℝ) (hb : 0 < b) :
    1 + 2 * (b - 1) + (b - 1) ^ 2 = b ^ 2 := by
  ring

end TruncatedDielectricPreconditionerForAJellium
